import Mathlib

/-!
# Scale invariance and mean-field relations of a two-dimensional Bose gas

Identical bosons move in a plane at temperature T and repel through a contact interaction of strength g = ħ²g̃/m, with g̃ a dimensionless constant. With λ² = 2πħ²/(mkT), the phase-space density is D = nλ², and x = μ/kT. Scale invariance gives the pressure the form P = (kT/λ²)Π(x), that is, T² times a function of x, and D = dΠ/dx. The energy per area is T∂P/∂T + μ∂P/∂μ − P. In the Hartree–Fock approximation the interaction raises the chemical potential by 2gn. In the Thomas–Fermi approximation μ = gn and Π = πx²/g̃.

In the theorems, gs is g̃, ts is the thermal energy kT, ns is the number of atoms per area n, hs is ħ, mm is the atomic mass m, ms is the chemical potential μ, and y is x. All are taken positive.
-/

open Real

namespace ScaleInvarianceAndMeanFieldRelations

/-- For the example function P = (kT)² ln(1 + exp(μ/kT)), which has the scale-invariant form but is not the pressure of the Bose gas, the energy expression T∂P/∂T + μ∂P/∂μ − P equals P. -/
theorem energy_eq_pressure_for_example_scale_invariant_function (ts ms : ℝ) (hts : 0 < ts) (hms : 0 < ms) :
    ts * deriv (fun ts ↦ ts ^ 2 * log (1 + exp (ms / ts))) ts + ms * deriv (fun ms ↦ ts ^ 2 * log (1 + exp (ms / ts))) ms - ts ^ 2 * log (1 + exp (ms / ts)) = ts ^ 2 * log (1 + exp (ms / ts)) := by
  have hder1 : HasDerivAt (fun ts ↦ ts ^ 2 * log (1 + exp (ms / ts))) _ ts :=
    ((hasDerivAt_id' _).fun_pow 2).fun_mul ((((hasDerivAt_const _ ms).fun_div (hasDerivAt_id' _) (by positivity)).exp.const_add 1).log (by positivity))
  have hder2 : HasDerivAt (fun ms ↦ ts ^ 2 * log (1 + exp (ms / ts))) _ ms :=
    ((((hasDerivAt_id' _).div_const ts).exp.const_add 1).log (by positivity)).const_mul (ts ^ 2)
  rw [hder1.deriv, hder2.deriv]
  field_simp
  ring

/-- The Hartree–Fock shift of the chemical potential in units of kT, 2gn/kT, equals g̃D/π. -/
theorem hartree_fock_shift_in_terms_of_phase_space_density (gs ts ns hs mm : ℝ) (hgs : 0 < gs) (hts : 0 < ts) (hns : 0 < ns) (hhs : 0 < hs)
    (hmm : 0 < mm) :
    2 * (hs ^ 2 * gs / mm) * ns / ts = gs * (ns * 2 * π * hs ^ 2 / (mm * ts)) / π := by
  field_simp

/-- The Thomas–Fermi density μ/g, multiplied by λ², equals 2πx/g̃ with x = μ/kT. -/
theorem thomas_fermi_phase_space_density (gs ts ms hs mm : ℝ) (hgs : 0 < gs) (hts : 0 < ts) (hms : 0 < ms) (hhs : 0 < hs)
    (hmm : 0 < mm) :
    ms / (hs ^ 2 * gs / mm) * 2 * π * hs ^ 2 / (mm * ts) = 2 * π * (ms / ts) / gs := by
  field_simp

/-- The derivative of the Thomas–Fermi reduced pressure Π = πx²/g̃ with respect to x is 2πx/g̃, the Thomas–Fermi phase-space density. -/
theorem deriv_thomas_fermi_reduced_pressure (y gs : ℝ) (hy : 0 < y) (hgs : 0 < gs) :
    deriv (fun y ↦ π * y ^ 2 / gs) y = 2 * π * y / gs := by
  have hder : HasDerivAt (fun y ↦ π * y ^ 2 / gs) _ y :=
    (((hasDerivAt_id' _).fun_pow 2).const_mul π).div_const gs
  rw [hder.deriv]
  ring

end ScaleInvarianceAndMeanFieldRelations
